import Mathlib

/-!
# Photon scattering on a two-electron ion: the 2p width and a background term

A two-electron ion (independent electrons, point nucleus of charge Z) scatters a photon near the level a = (1s2p₁/₂), J = 1. We use ħ = c = 1, the dipole limit and leading order in Zα. Here al is the fine-structure constant α, zz is Zα, and ms is the electron mass m.

The one-electron 2p width is (4/3)αωₐ³d², with excitation energy ωₐ = 3m(Zα)²/8 and 1s–2p dipole element d = 2⁷√2/(3⁵mZα).

The amplitude's constant term at the pole, divided by the residue, is β. A distant state n with excitation energy ωₙ contributes (2ωₙ|dₙ|²/|dₐ|²)/(ωₐ² − ωₙ²) to β. The ion's dipole elements obey 2ωₙ|dₙ|² = 2fₙ/m and |dₐ|² = f₂/(3mωₐ). In the theorems, w is ωₐ, while da and dn are the one-electron oscillator strengths f₂ (1s → 2p) and fₙ (1s → the p orbital of n).
-/

open Real

namespace PhotonScatteringOnATwoElectron

/-- With ωₐ = 3m(Zα)²/8 and d = 2⁷√2/(3⁵mZα), the one-electron dipole width (4/3)αωₐ³d² equals (2/3)⁸α(Zα)⁴m. -/
theorem one_electron_2p_width_closed_form (zz al ms : ℝ) (hzz : 0 < zz) (hal : 0 < al) (hms : 0 < ms) :
    4 / 3 * al * (3 * ms * zz ^ 2 / 8) ^ 3 * (2 ^ 7 * √2 / (3 ^ 5 * ms * zz)) ^ 2 = (2 / 3) ^ 8 * al * zz ^ 4 * ms := by
  field_simp
  rw [Real.sq_sqrt (by positivity)]
  ring

/-- For the particular excitation energy ωₙ = 3ωₐ, the contribution to β written with oscillator strengths, (2fₙ/m)/(f₂/(3mωₐ))/(ωₐ² − ωₙ²), equals −6fₙ/(f₂ωₐ(3² − 1)). The electron mass cancels. -/
theorem background_term_at_three_times_resonance_energy (da dn w ms : ℝ) (hda : 0 < da) (hdn : 0 < dn) (hw : 0 < w) (hms : 0 < ms)
    (hne : w ^ 2 - (3 * w) ^ 2 ≠ 0) (hne1 : 3 ^ 2 - 1 ≠ 0) :
    2 * dn / ms / (da / (3 * ms * w)) / (w ^ 2 - (3 * w) ^ 2) = (-6) * dn / (da * w) / (3 ^ 2 - 1) := by
  field_simp
  ring

end PhotonScatteringOnATwoElectron
